import Mathlib

/-!
# Diffusion and migration of ions in electrolyte solutions

Ions of ideal, completely dissociated salts move along x by diffusion, by migration in an electric potential and with the solvent, at uniform temperature. th is RT, Fa the Faraday constant, z the signed charge number, u the mobility (speed per unit force on one mole), Dd the diffusion coefficient and vv the solvent velocity. A single ion species is in the potential px = k·x². Its concentration is g2 = 1 + b·x, relative to x = 0, or cB, the Boltzmann distribution relative to zero potential.

The ions M²⁺, A⁺, X⁻ and Y⁻ have the diffusion coefficients D1, D2, D3 and D4; lM, lA, lX and lY are the conductivities per mole of ions (no D4 or lY is needed for MX₂). cc is the concentration of MX₂. For nonuniform MX₂ in a solvent at rest, g2 is the salt concentration, and m1 and m2 are the fluxes of M²⁺ and X⁻.
-/

open Real

namespace DiffusionAndMigrationOfIonsIn

/-- For a linear concentration profile in a quadratic potential, the flux driven by the gradient of the electrochemical potential, plus convection, is the sum of a diffusion, a migration and a convection term. -/
theorem flux_eq_diffusion_add_migration_add_convection (x b k th Fa u vv z g2 : ℝ) (hx : 0 < x) (hb : 0 < b) (hk : 0 < k) (hth : 0 < th)
    (hFa : 0 < Fa) (hu : 0 < u) (hvv : 0 < vv) (eg2 : g2 = 1 + b * x) :
    (-u) * g2 * deriv (fun x ↦ th * log (1 + b * x) + z * Fa * (k * x ^ 2)) x + g2 * vv = (-th) * u * deriv (fun x ↦ 1 + b * x) x - z * u * Fa * g2 * deriv (fun x ↦ k * x ^ 2) x + g2 * vv := by
  subst eg2
  have hder1 : HasDerivAt (fun x ↦ th * log (1 + b * x) + z * Fa * (k * x ^ 2)) _ x :=
    (((((hasDerivAt_id' _).const_mul b).const_add 1).log (by positivity)).const_mul th).fun_add ((((hasDerivAt_id' _).fun_pow 2).const_mul k).const_mul (z * Fa))
  have hder2 : HasDerivAt (fun x ↦ 1 + b * x) _ x :=
    ((hasDerivAt_id' _).const_mul b).const_add 1
  have hder3 : HasDerivAt (fun x ↦ k * x ^ 2) _ x :=
    ((hasDerivAt_id' _).fun_pow 2).const_mul k
  rw [hder1.deriv, hder2.deriv, hder3.deriv]
  field_simp
  ring

/-- For a Boltzmann distribution in a quadratic potential, the sum of the diffusion and migration fluxes is z·Fa·cB times the potential gradient times (Dd/RT − u). -/
theorem flux_of_boltzmann_distribution (x k th Fa u Dd z px cB : ℝ) (hx : 0 < x) (hk : 0 < k) (hth : 0 < th) (hFa : 0 < Fa)
    (hu : 0 < u) (hDd : 0 < Dd) (epx : px = k * x ^ 2) (ecB : cB = exp ((-z) * Fa * px / th)) :
    (-Dd) * deriv (fun x ↦ exp ((-z) * Fa * (k * x ^ 2) / th)) x - z * u * Fa * cB * deriv (fun x ↦ k * x ^ 2) x = z * Fa * cB * deriv (fun x ↦ k * x ^ 2) x * (Dd / th - u) := by
  subst ecB epx
  have hder1 : HasDerivAt (fun x ↦ exp ((-z) * Fa * (k * x ^ 2) / th)) _ x :=
    (((((hasDerivAt_id' _).fun_pow 2).const_mul k).const_mul ((-z) * Fa)).div_const th).exp
  have hder2 : HasDerivAt (fun x ↦ k * x ^ 2) _ x :=
    ((hasDerivAt_id' _).fun_pow 2).const_mul k
  rw [hder1.deriv, hder2.deriv]
  ring

/-- The conductivity of an MX₂ solution divided by the salt concentration is the ionic conductivity of M²⁺ plus twice that of X⁻. -/
theorem molar_conductivity_eq_sum_of_ionic_conductivities (th Fa D1 D3 cc lM lX : ℝ) (hth : 0 < th) (hFa : 0 < Fa) (hD1 : 0 < D1) (hD3 : 0 < D3)
    (hcc : 0 < cc) (elM : lM = 4 * Fa ^ 2 * D1 / th) (elX : lX = Fa ^ 2 * D3 / th) :
    Fa ^ 2 / th * (4 * D1 * cc + D3 * 2 * cc) / cc = lM + 2 * lX := by
  subst elX elM
  field_simp

/-- In MX₂ with a linear concentration profile and the potential (RT/Fa)·(D3 − D1)/(2·D1 + D3)·ln g2, the flux of X⁻ is twice the flux of M²⁺. -/
theorem anion_flux_eq_twice_cation_flux (x b th Fa D1 D3 g2 m1 m2 : ℝ) (hx : 0 < x) (hb : 0 < b) (hth : 0 < th) (hFa : 0 < Fa)
    (hD1 : 0 < D1) (hD3 : 0 < D3) (eg2 : g2 = 1 + b * x)
    (em1 : m1 = (-D1) * (deriv (fun x ↦ 1 + b * x) x + 2 * Fa / th * g2 * deriv (fun x ↦ th / Fa * (D3 - D1) / (2 * D1 + D3) * log (1 + b * x)) x))
    (em2 : m2 = (-D3) * (2 * deriv (fun x ↦ 1 + b * x) x - Fa / th * 2 * g2 * deriv (fun x ↦ th / Fa * (D3 - D1) / (2 * D1 + D3) * log (1 + b * x)) x)) :
    2 * m1 = m2 := by
  subst em2 em1 eg2
  have hder1 : HasDerivAt (fun x ↦ 1 + b * x) _ x :=
    ((hasDerivAt_id' _).const_mul b).const_add 1
  have hder2 : HasDerivAt (fun x ↦ th / Fa * (D3 - D1) / (2 * D1 + D3) * log (1 + b * x)) _ x :=
    ((((hasDerivAt_id' _).const_mul b).const_add 1).log (by positivity)).const_mul (th / Fa * (D3 - D1) / (2 * D1 + D3))
  rw [hder1.deriv, hder2.deriv]
  field_simp
  ring

/-- In the same concentration profile and potential, the flux of M²⁺ is the negative salt concentration gradient times the salt diffusion coefficient 3·D1·D3/(2·D1 + D3). -/
theorem cation_flux_eq_salt_diffusion (x b th Fa D1 D3 g2 m1 : ℝ) (hx : 0 < x) (hb : 0 < b) (hth : 0 < th) (hFa : 0 < Fa)
    (hD1 : 0 < D1) (hD3 : 0 < D3) (eg2 : g2 = 1 + b * x)
    (em1 : m1 = (-D1) * (deriv (fun x ↦ 1 + b * x) x + 2 * Fa / th * g2 * deriv (fun x ↦ th / Fa * (D3 - D1) / (2 * D1 + D3) * log (1 + b * x)) x)) :
    m1 = (-3) * D1 * D3 / (2 * D1 + D3) * deriv (fun x ↦ 1 + b * x) x := by
  subst em1 eg2
  have hder1 : HasDerivAt (fun x ↦ 1 + b * x) _ x :=
    ((hasDerivAt_id' _).const_mul b).const_add 1
  have hder2 : HasDerivAt (fun x ↦ th / Fa * (D3 - D1) / (2 * D1 + D3) * log (1 + b * x)) _ x :=
    ((((hasDerivAt_id' _).const_mul b).const_add 1).log (by positivity)).const_mul (th / Fa * (D3 - D1) / (2 * D1 + D3))
  rw [hder1.deriv, hder2.deriv]
  field_simp
  ring

end DiffusionAndMigrationOfIonsIn
